import Mathlib

/-!
# Image correction for a charged defect in a cubic supercell

A point defect of charge q sits in a periodically repeated cubic cell of edge L with a uniform neutralising background. The host is a linear dielectric of relative permittivity ep, and e0 is the vacuum permittivity. The potential is q·G/(4π·e0·ep), where G is the periodic Coulomb kernel with zero cell mean. The mean of G on a cell face, −π/(6L), is taken as given. With a the Madelung constant, the point-charge correction is E_M = q²·a/(8π·e0·ep·L).

The model expands G − 1/r to second order in the separation r and takes the spurious energy as 1/ep times the vacuum image energy of the defect and its polarisation charge. This adds the screening-quadrupole term −(1 − 1/ep)·q²/(24·e0·ep·L) to the correction. To illustrate the second-order term, q1 and q2 are point charges at positions x and y on a line. The theorems take all charges positive.
-/

open Real

namespace ImageCorrectionForAChargedDefect

/-- For two positive point charges on a line, the squared separation weighted by the product of the charges and summed over both orderings equals twice the total charge times the second moment, minus twice the squared dipole moment. -/
theorem two_charge_squared_separation_in_moments (x y q1 q2 : ℝ) (hq1 : 0 < q1) (hq2 : 0 < q2) :
    2 * q1 * q2 * (x - y) ^ 2 = 2 * (q1 + q2) * (q1 * x ^ 2 + q2 * y ^ 2) - 2 * (q1 * x + q2 * y) ^ 2 := by
  ring

/-- The prefactor q²/(24·e0·ep·L) of the screening-quadrupole term equals π/(3a) times the point-charge correction E_M. -/
theorem screening_quadrupole_prefactor_eq_multiple_of_point_charge_term (L q e0 ep a : ℝ) (hL : 0 < L) (hq : 0 < q) (he0 : 0 < e0) (hep : 0 < ep) (ha : 0 < a) :
    q ^ 2 / (24 * e0 * ep * L) = π / (3 * a) * q ^ 2 * a / (8 * π * e0 * ep * L) := by
  field_simp
  ring

/-- Multiplying the face mean −π/(6L) of the kernel, written here as (2π/L³)·((L/2)² − L·(L/2) + L²/6), by q/(4π·e0·ep) gives −q/(24·e0·ep·L), the mean potential on the cell faces. -/
theorem face_potential_from_face_mean_of_kernel (L q e0 ep : ℝ) (hL : 0 < L) (hq : 0 < q) (he0 : 0 < e0) (hep : 0 < ep) :
    q / (4 * π * e0 * ep) * (2 * π / L ^ 3 * ((L / 2) ^ 2 - L * (L / 2) + L ^ 2 / 6)) = (-q) / (24 * e0 * ep * L) := by
  field_simp
  ring

end ImageCorrectionForAChargedDefect
